import Mathlib

/-!
# No slip at the fibre surface in Kuwabara's cell model

Identical fibres of radius a lie across a steady, incompressible creeping flow with mean velocity U. Kuwabara's model surrounds each fibre with a cell of radius a/√α, where α, written al, is the solidity (solid volume fraction). The variable rho is ρ = r/a, the distance from the fibre axis in fibre radii, so the fibre surface is at ρ = 1. With θ measured from the upstream stagnation point, the model's stream function, taken as given, is

ψ = (U a sin θ / (2 Ku)) · f(ρ),

f(ρ) = 2ρ ln ρ − (1 − α)ρ + (1 − α/2)/ρ − αρ³/2,

where Ku = −½ ln α − ¾ + α − α²/4. The theorems check the radial factor f at the fibre surface, where no slip requires both f and its slope to vanish. Here log is the natural logarithm.
-/

open Real

namespace NoSlipAtTheFibreSurface

/-- For positive solidity α, the radial factor f(ρ) of Kuwabara's stream function is zero at the fibre surface, ρ = 1. -/
theorem kuwabara_radial_factor_vanishes_at_fibre_surface (al : ℝ) (hal : 0 < al) :
    2 * 1 * log 1 - (1 - al) * 1 + (1 - al / 2) / 1 - al * 1 ^ 3 / 2 = 0 := by
  simp
  ring

/-- For positive solidity α, the derivative of the radial factor f with respect to ρ is zero at the fibre surface, ρ = 1. -/
theorem kuwabara_radial_factor_slope_vanishes_at_fibre_surface (al : ℝ) (hal : 0 < al) :
    deriv (fun rho ↦ 2 * rho * log rho - (1 - al) * rho + (1 - al / 2) / rho - al * rho ^ 3 / 2) 1 = 0 := by
  have hder : HasDerivAt (fun rho ↦ 2 * rho * log rho - (1 - al) * rho + (1 - al / 2) / rho - al * rho ^ 3 / 2) _ 1 :=
    (((((hasDerivAt_id' _).const_mul 2).fun_mul ((hasDerivAt_id' _).log (by positivity))).fun_sub ((hasDerivAt_id' _).const_mul (1 - al))).fun_add ((hasDerivAt_const _ (1 - al / 2)).fun_div (hasDerivAt_id' _) (by positivity))).fun_sub ((((hasDerivAt_id' _).fun_pow 3).const_mul al).div_const 2)
  rw [hder.deriv]
  simp
  ring

end NoSlipAtTheFibreSurface
